import Mathlib

/-!
# Opening of a mode I crack and the cutoff factor in its supply-limited velocity

A crack in a linear elastic, isotropic solid is loaded in mode I with stress intensity factor K. Its faces are free of traction, and the near-tip field describes their displacement. Ep is Young's modulus, nu is Poisson's ratio, and x is the distance behind the crack tip. The full distance between the faces in plane stress is dd.

Reactive gas reaches the tip by collisions with the crack walls, and its supply sets the crack velocity. With the gas needed to fill the crack neglected, this velocity contains the factor 32/ln(L/x₀), where x₀ and L are the distances of the inner and outer cutoffs from the tip. The full openings at these cutoffs are d0 and dl. Since the crack is parabolic, L/x₀ = (dl/d0)².
-/

open Real

namespace OpeningOfAModeICrack

/-- In plane strain, twice the near-tip displacement of one crack face equals 8K(1 − nu²)/Ep · √(x/(2π)). -/
theorem plane_strain_crack_opening (x K Ep nu : ℝ) (hx : 0 < x) (hK : 0 < K) (hEp : 0 < Ep) (hnu : 0 < nu) :
    2 * K * (1 + nu) / Ep * (3 - 4 * nu + 1) * √(x / (2 * π)) = 8 * K * (1 - nu ^ 2) / Ep * √(x / (2 * π)) := by
  ring

/-- In plane stress, twice the near-tip displacement of one crack face equals the full opening dd = 8K/Ep · √(x/(2π)), in which Poisson's ratio no longer appears. -/
theorem plane_stress_crack_opening (x K Ep nu dd : ℝ) (hx : 0 < x) (hK : 0 < K) (hEp : 0 < Ep) (hnu : 0 < nu)
    (edd : dd = 8 * K / Ep * √(x / (2 * π))) :
    2 * K * (1 + nu) / Ep * ((3 - nu) / (1 + nu) + 1) * √(x / (2 * π)) = dd := by
  subst edd
  field_simp
  ring

/-- The velocity factor 32/ln((dl/d0)²) equals 16/ln(dl/d0), written with the ratio of the openings at the two cutoffs. -/
theorem velocity_cutoff_factor_from_openings (d0 dl : ℝ) (hd0 : 0 < d0) (hdl : 0 < dl) (hne : log ((dl / d0) ^ 2) ≠ 0)
    (hne1 : log (dl / d0) ≠ 0) :
    32 / log ((dl / d0) ^ 2) = 16 / log (dl / d0) := by
  simp
  ring

end OpeningOfAModeICrack
